import Mathlib

/-!
# Surface potential and activation energy of oxygen vacancies in a charged SrTiO₃ surface plane

Dilute, doubly charged oxygen vacancies and untrapped, nondegenerate electrons in undoped SrTiO₃ equilibrate with oxygen gas. Vacancies in the outermost plane, the only surface charge, have a formation free energy lowered by a constant Ex. Permittivity is constant and the vacuum field-free.

The following mean-field results are assumed. The surface potential x, relative to the bulk in units of kT/q (q the elementary charge), satisfies σ = exp(2x)√(3G), with G = 2exp(x)+exp(−2x)−3. Here σ = ℓ/λ, λ is the bulk Debye length, and ℓ is exp(Ex/kT) times the ratio of areal to bulk oxygen site densities.

Write w = (exp(x)−exp(−2x))/G, which tends to 1/2 at large σ. The plane's vacancy density Γ has apparent activation energy kT²·∂lnΓ/∂T = Hs/3−Ex−2(Hs/6−Ex−ts/2)/(2+w) at fixed pressure, where Hs is the reduction enthalpy per vacancy and ts is kT.
-/

open Real

namespace SurfacePotentialAndActivationEnergyOf

/-- For a positive reduced surface potential x with G ≠ 0, the derivative of ln σ = 2x + ln(3G)/2 with respect to x is 2 + w. -/
theorem deriv_log_sigma_eq_two_add_w (x : ℝ) (hx : 0 < x) (hne : 2 * exp x + exp ((-2) * x) - 3 ≠ 0) :
    deriv (fun x ↦ 2 * x + log (3 * (2 * exp x + exp ((-2) * x) - 3)) / 2) x = 2 + (exp x - exp ((-2) * x)) / (2 * exp x + exp ((-2) * x) - 3) := by
  have hder : HasDerivAt (fun x ↦ 2 * x + log (3 * (2 * exp x + exp ((-2) * x) - 3)) / 2) _ x :=
    ((hasDerivAt_id' _).const_mul 2).fun_add (((((((hasDerivAt_id' _).exp.const_mul 2).fun_add ((hasDerivAt_id' _).const_mul (-2)).exp).sub_const 3).const_mul 3).log (by positivity)).div_const 2)
  rw [hder.deriv]
  field_simp
  ring

/-- For a positive reduced surface potential x with G ≠ 0, the difference w − 1/2 equals 3(1 − exp(−2x))/(2G). -/
theorem w_sub_half_eq (x : ℝ) (hx : 0 < x) (hne : 2 * exp x + exp ((-2) * x) - 3 ≠ 0)
    (hne1 : 2 * (2 * exp x + exp ((-2) * x) - 3) ≠ 0) :
    (exp x - exp ((-2) * x)) / (2 * exp x + exp ((-2) * x) - 3) - 1 / 2 = 3 * (1 - exp ((-2) * x)) / (2 * (2 * exp x + exp ((-2) * x) - 3)) := by
  grind

/-- With w set to 1/2, the expression for the apparent activation energy of the surface vacancy density equals (Hs − Ex + 2·ts)/5. -/
theorem surface_activation_energy_at_w_half (Hs Ex ts : ℝ) (hHs : 0 < Hs) (hEx : 0 < Ex) (hts : 0 < ts) :
    Hs / 3 - Ex - 2 * (Hs / 6 - Ex - ts / 2) / (2 + 1 / 2) = (Hs - Ex + 2 * ts) / 5 := by
  ring

end SurfacePotentialAndActivationEnergyOf
